import Mathlib

/-!
# Ion–ion resonance in a slab of positive and negative ions

A slab of cold, collisionless, singly charged positive and negative ions carries a total current density, conduction plus displacement, of fixed peak amplitude J and angular frequency ω.

In the first theorem the electrons carry no current. There y is the density of either ion species divided by its value at resonance, and 1/(1 − y)² is the squared peak amplitude of the electric field at the drive frequency, in units of (J/(ωε₀))². A slow density perturbation common to both species feels a mean force set by the gradient of this square.

In the second theorem cold, collisionless electrons also carry current. M1, M2 and m3 are the masses of a positive ion, a negative ion and an electron, w is ω, q the elementary charge, and ep the vacuum permittivity ε₀. The number densities are ne for electrons, nres for negative ions and, by neutrality, nres + ne for positive ions.
-/

open Real

namespace IonIonResonanceInASlab

/-- For a positive density ratio y other than 1, y/4 times the derivative of the scaled squared field amplitude 1/(1 − y)² with respect to y equals y/(2(1 − y)³). -/
theorem density_ratio_times_deriv_sq_field_amplitude (y : ℝ) (hy : 0 < y) (hne : (1 - y) ^ 2 ≠ 0) (hne1 : 2 * (1 - y) ^ 3 ≠ 0) :
    y / 4 * deriv (fun y ↦ 1 / (1 - y) ^ 2) y = y / (2 * (1 - y) ^ 3) := by
  have hder : HasDerivAt (fun y ↦ 1 / (1 - y) ^ 2) _ y :=
    (hasDerivAt_const _ 1).fun_div (((hasDerivAt_id' _).const_sub 1).fun_pow 2) hne
  rw [hder.deriv]
  grind

/-- If the negative-ion density is the reduced ion mass times (ε₀ω²/q² − ne(1/m3 + 1/M1)), then the ratios of number density to mass of the positive ions, negative ions and electrons add up to ε₀ω²/q², the condition for the conduction and displacement currents to cancel. -/
theorem resonance_condition_of_negative_ion_density_with_electrons (M1 M2 w q ep ne m3 nres : ℝ) (hM1 : 0 < M1) (hM2 : 0 < M2) (hw : 0 < w) (hq : 0 < q)
    (hep : 0 < ep) (hne : 0 < ne) (hm3 : 0 < m3)
    (enres : nres = M1 * M2 / (M1 + M2) * (ep * w ^ 2 / q ^ 2 - ne * (1 / m3 + 1 / M1))) :
    (nres + ne) / M1 + nres / M2 + ne / m3 = ep * w ^ 2 / q ^ 2 := by
  subst enres
  field_simp
  ring

end IonIonResonanceInASlab
